import Mathlib

/-!
# Dynamic frequency shift of a spin one-half in a fluctuating transverse field

A spin one-half with Larmor angular frequency w feels a random transverse field with normalised correlation exp(−|t|/tau). This correlation has the one-sided Fourier transform j+ik, where j(ω)=tau/(1+ω²tau²) and k(ω)=ω·tau²/(1+ω²tau²). To second order in the field, the line's half-width and shift are jj=j(w) and kk=k(w) times a common factor. In the Hilbert transform of j at w, v is the frequency offset and hil is the integrand folded onto v>0, without the factor 1/π.

In the two-state model, the field along x, in angular-frequency units, jumps between +d and −d at rate lam/2 each way, with lam=1/tau. Modes of the transverse mean spin proportional to exp(st) require (s²+w²)(s+lam)+d²s=0. For this cubic, v denotes the shifted variable s+lam/3, pp and qq are the linear and constant coefficients of its depressed form, and Dd=qq²/4+pp³/27 is the quantity under the square root in Cardano's formula.
-/

open Real

namespace DynamicFrequencyShiftOfASpin

/-- The ratio of the second-order shift factor kk to the half-width factor jj equals w·tau. -/
theorem shift_to_width_factor_ratio_eq_w_tau (w tau jj kk : ℝ) (hw : 0 < w) (htau : 0 < tau) (ejj : jj = tau / (1 + w ^ 2 * tau ^ 2))
    (ekk : kk = w * tau ^ 2 / (1 + w ^ 2 * tau ^ 2)) :
    kk / jj = w * tau := by
  subst ekk ejj
  field_simp

/-- For an offset v > 0, the folded Hilbert-transform integrand (j(w−v) − j(w+v))/v equals hil = 4w·tau³/[(1+(w−v)²tau²)(1+(w+v)²tau²)]. -/
theorem folded_hilbert_integrand_closed_form (w tau v hil : ℝ) (hw : 0 < w) (htau : 0 < tau) (hv : 0 < v)
    (hne : (1 + (w - v) ^ 2 * tau ^ 2) * (1 + (w + v) ^ 2 * tau ^ 2) ≠ 0)
    (hne1 : 1 + (w - v) ^ 2 * tau ^ 2 ≠ 0)
    (ehil : hil = 4 * w * tau ^ 3 / ((1 + (w - v) ^ 2 * tau ^ 2) * (1 + (w + v) ^ 2 * tau ^ 2))) :
    (tau / (1 + (w - v) ^ 2 * tau ^ 2) - tau / (1 + (w + v) ^ 2 * tau ^ 2)) / v = hil := by
  subst ehil
  field_simp
  ring

/-- Substituting s = v − lam/3, with v > 0, turns the two-state model's transverse characteristic polynomial (s²+w²)(s+lam) + d²s into v³ + pp·v + qq, where pp = w² + d² − lam²/3 and qq = 2lam³/27 + lam(2w² − d²)/3. -/
theorem transverse_cubic_in_depressed_form (w d lam v pp qq : ℝ) (hw : 0 < w) (hd : 0 < d) (hlam : 0 < lam) (hv : 0 < v)
    (epp : pp = w ^ 2 + d ^ 2 - lam ^ 2 / 3)
    (eqq : qq = 2 * lam ^ 3 / 27 + lam * (2 * w ^ 2 - d ^ 2) / 3) :
    ((v - lam / 3) ^ 2 + w ^ 2) * (v - lam / 3 + lam) + d ^ 2 * (v - lam / 3) = v ^ 3 + pp * v + qq := by
  subst eqq epp
  ring

/-- In terms of the Larmor frequency, field amplitude and correlation decay rate, the quantity Dd of the transverse cubic satisfies 108·Dd = 4w²lam⁴ + (8w⁴ − 20w²d² − d⁴)lam² + 4(w² + d²)³. -/
theorem cardano_radicand_in_model_parameters (w d lam pp qq Dd : ℝ) (hw : 0 < w) (hd : 0 < d) (hlam : 0 < lam)
    (epp : pp = w ^ 2 + d ^ 2 - lam ^ 2 / 3)
    (eqq : qq = 2 * lam ^ 3 / 27 + lam * (2 * w ^ 2 - d ^ 2) / 3)
    (eDd : Dd = qq ^ 2 / 4 + pp ^ 3 / 27) :
    108 * Dd = 4 * w ^ 2 * lam ^ 4 + (8 * w ^ 4 - 20 * w ^ 2 * d ^ 2 - d ^ 4) * lam ^ 2 + 4 * (w ^ 2 + d ^ 2) ^ 3 := by
  subst eDd eqq epp
  ring

end DynamicFrequencyShiftOfASpin
